import Mathlib

/-!
# Forced nuclear interactions in Monte Carlo estimates of proton-induced upsets

A proton crossing a metal contact above a memory cell can interact with a nucleus, and the secondaries can then upset the cell. Without an interaction there is no upset. An analogue simulation samples the interaction with its natural probability and scores 1 per upset. A forced simulation makes every proton interact and scores the interaction probability per upset.

For equal tracks, p is the interaction probability. The cost ratio r is the mean additional computing cost after an interaction divided by the mean cost of following a proton to its interaction or exit.

For two equally likely track lengths, p1 and p2 are the interaction probabilities, pbar is their mean and spread their variance. The upset probability after an interaction is q for both lengths. UA and UF are the variances of the analogue and forced scores per history.
-/

open Real

namespace ForcedNuclearInteractionsInMonteCarlo

/-- The ratio of the mean cost of an analogue history to that of a forced history, (1 + p r)/(1 + r), has the derivative −(1 − p)/(1 + r)² with respect to the cost ratio r. -/
theorem deriv_cost_per_history_ratio (p r : ℝ) (hp : 0 < p) (hr : 0 < r) :
    deriv (fun r ↦ (1 + p * r) / (1 + r)) r = (-(1 - p)) / (1 + r) ^ 2 := by
  have hder : HasDerivAt (fun r ↦ (1 + p * r) / (1 + r)) _ r :=
    (((hasDerivAt_id' _).const_mul p).const_add 1).fun_div ((hasDerivAt_id' _).const_add 1) (by positivity)
  rw [hder.deriv]
  ring

/-- For two equally likely track lengths, the variance of the analogue score divided by that of the forced score is pbar (1 − pbar q)/(pbar² (1 − q) + spread). -/
theorem variance_ratio_for_two_track_lengths (q p1 p2 pbar UA UF spread : ℝ) (hq : 0 < q) (hp1 : 0 < p1) (hp2 : 0 < p2) (hne : UF ≠ 0)
    (hne1 : pbar ^ 2 * (1 - q) + spread ≠ 0) (epbar : pbar = (p1 + p2) / 2)
    (eUA : UA = (p1 * q * (1 - pbar * q) ^ 2 + (1 - p1 * q) * (pbar * q) ^ 2 + p2 * q * (1 - pbar * q) ^ 2 + (1 - p2 * q) * (pbar * q) ^ 2) / 2)
    (eUF : UF = (q * (p1 - pbar * q) ^ 2 + q * (p2 - pbar * q) ^ 2) / 2 + (1 - q) * (pbar * q) ^ 2)
    (espread : spread = ((p1 - p2) / 2) ^ 2) :
    UA / UF = pbar * (1 - pbar * q) / (pbar ^ 2 * (1 - q) + spread) := by
  subst espread eUF eUA epbar
  grind

end ForcedNuclearInteractionsInMonteCarlo
